import Mathlib

/-!
# Laser heating of silicon with a temperature-dependent conductivity

A continuous Gaussian beam heats a silicon half-space with an insulated surface. In the steady state, the conductivity at temperature T is am/(T − tk), with tk a constant temperature. The linearised rise θ satisfies k₀∇θ = k∇T, where k₀ is the conductivity at the substrate temperature.

The Hankel transform of θ over the radius is proportional to a depth profile in z, the depth below the surface; lam is the radial wavenumber and dl the absorption length.

The peak temperature is tk + D·exp(θₚ/D), with θₚ the peak of θ and D the substrate temperature minus tk. D is called d in the power theorem and y in the substrate theorem. In the power theorem, x is the absorbed power and g the power that multiplies the peak's excess over tk by e. In the substrate theorem, g is k₀θₚ, held fixed, and k₀ = am/y.
-/

open Real

namespace LaserHeatingOfSiliconWithA

/-- The depth profile of the transformed linearised temperature rise has zero slope at the surface, provided that lam·dl ≠ 1. -/
theorem depth_profile_slope_zero_at_surface (lam dl : ℝ) (hlam : 0 < lam) (hdl : 0 < dl) (hne : 1 - lam ^ 2 * dl ^ 2 ≠ 0) :
    deriv (fun z ↦ (exp ((-lam) * z) / lam - dl * exp ((-z) / dl)) / (1 - lam ^ 2 * dl ^ 2)) 0 = 0 := by
  have hder : HasDerivAt (fun z ↦ (exp ((-lam) * z) / lam - dl * exp ((-z) / dl)) / (1 - lam ^ 2 * dl ^ 2)) _ 0 :=
    ((((hasDerivAt_id' _).const_mul (-lam)).exp.div_const lam).fun_sub (((hasDerivAt_id' _).fun_neg.div_const dl).exp.const_mul dl)).div_const (1 - lam ^ 2 * dl ^ 2)
  rw [hder.deriv]
  field_simp
  ring

/-- The derivative of the peak temperature with respect to the absorbed power is the peak's excess over tk divided by the power scale g. -/
theorem deriv_peak_temperature_wrt_absorbed_power (x d g tk : ℝ) (hx : 0 < x) (hd : 0 < d) (hg : 0 < g) (htk : 0 < tk) :
    deriv (fun x ↦ tk + d * exp (x / g)) x = d * exp (x / g) / g := by
  have hder : HasDerivAt (fun x ↦ tk + d * exp (x / g)) _ x :=
    (((hasDerivAt_id' _).div_const g).exp.const_mul d).const_add tk
  rw [hder.deriv]
  ring

/-- With g, am and tk fixed, the derivative of the peak temperature with respect to the substrate's excess over tk is exp(g/am). -/
theorem deriv_peak_temperature_wrt_substrate_excess (y g am tk : ℝ) (hy : 0 < y) (hg : 0 < g) (ham : 0 < am) (htk : 0 < tk) :
    deriv (fun y ↦ tk + y * exp (g / (am / y) / y)) y = exp (g / am) := by
  have hder : HasDerivAt (fun y ↦ tk + y * exp (g / (am / y) / y)) _ y :=
    ((hasDerivAt_id' _).fun_mul (((hasDerivAt_const _ g).fun_div ((hasDerivAt_const _ am).fun_div (hasDerivAt_id' _) (by positivity)) (by positivity)).fun_div (hasDerivAt_id' _) (by positivity)).exp).const_add tk
  rw [hder.deriv]
  field_simp
  ring

end LaserHeatingOfSiliconWithA
